import Mathlib

/-!
# Interface conductances of an oxide layer on silicon for one lateral temperature mode

An oxide layer lies on a silicon layer, and heat flows steadily through both, with constant conductivities and no heat sources. The temperature rise varies laterally as cos(qq·x), with wavenumber qq > 0. The height zz is measured upward from the interface, where the vertical temperature profiles are scaled to 1.

The oxide has conductivity ko and thickness tox. Its top loses the heat flux hh times the local temperature rise, so hh is a conductance per area. The oxide profile is cosh(qq·zz) − Bt·sinh(qq·zz), with the dimensionless coefficient Bt. The silicon has conductivity ks and thickness tsi, and its bottom is held at zero temperature rise.

GA and GB are the interface conductances of the oxide and the silicon: the amplitude of the heat flux entering the layer at the interface, divided by the interface temperature amplitude.
-/

open Real

namespace InterfaceConductancesOfAnOxideLayer

/-- For the oxide profile cosh(qq·zz) − Bt·sinh(qq·zz), the upward conductive heat flux at the interface equals GA = ko·qq·Bt, where Bt = (hh + ko·qq·tanh(qq·tox)) / (ko·qq + hh·tanh(qq·tox)). -/
theorem oxide_interface_flux_eq_conductance (qq ko tox hh Bt GA : ℝ) (hqq : 0 < qq) (hko : 0 < ko) (htox : 0 < tox) (hhh : 0 < hh)
    (eBt : Bt = (hh + ko * qq * tanh (qq * tox)) / (ko * qq + hh * tanh (qq * tox)))
    (eGA : GA = ko * qq * Bt) :
    (-ko) * deriv (fun zz ↦ cosh (qq * zz) - (hh + ko * qq * tanh (qq * tox)) / (ko * qq + hh * tanh (qq * tox)) * sinh (qq * zz)) 0 = GA := by
  subst eGA eBt
  have hder : HasDerivAt (fun zz ↦ cosh (qq * zz) - (hh + ko * qq * tanh (qq * tox)) / (ko * qq + hh * tanh (qq * tox)) * sinh (qq * zz)) _ 0 :=
    ((hasDerivAt_id' _).const_mul qq).cosh.fun_sub (((hasDerivAt_id' _).const_mul qq).sinh.const_mul ((hh + ko * qq * tanh (qq * tox)) / (ko * qq + hh * tanh (qq * tox))))
  rw [hder.deriv]
  simp
  ring

/-- For the silicon profile sinh(qq·(zz + tsi)) / sinh(qq·tsi), the downward conductive heat flux at the interface equals GB = ks·qq / tanh(qq·tsi). -/
theorem silicon_interface_flux_eq_conductance (qq ks tsi GB : ℝ) (hqq : 0 < qq) (hks : 0 < ks) (htsi : 0 < tsi)
    (eGB : GB = ks * qq / tanh (qq * tsi)) :
    ks * deriv (fun zz ↦ sinh (qq * (zz + tsi)) / sinh (qq * tsi)) 0 = GB := by
  subst eGB
  have hder : HasDerivAt (fun zz ↦ sinh (qq * (zz + tsi)) / sinh (qq * tsi)) _ 0 :=
    (((hasDerivAt_id' _).add_const tsi).const_mul qq).sinh.div_const (sinh (qq * tsi))
  rw [hder.deriv]
  simp only [Real.sinh_eq, Real.cosh_eq, Real.tanh_eq_sinh_div_cosh]
  field_simp
  ring

end InterfaceConductancesOfAnOxideLayer
